import Mathlib

/-!
# Driving force at the sides of a straight blister

A thin elastic film of thickness th, under compressive stress of magnitude sg, has debonded from a rigid substrate along a long straight strip of half-width b. Ep = E/(1 − ν²) is its plane-strain modulus, with Young's modulus E and Poisson ratio ν. The edges are clamped, slopes are small, and no external load acts. The strip buckles when sg exceeds sc = π²·Ep·th²/(12b²).

The energy of the buckled strip per unit length, relative to the flat stressed film, is taken as given: U = −b·th·(sg − sc)²/Ep. Both sides advance symmetrically, so the driving force, the energy released per unit of newly debonded area, is G = −½·dU/db at fixed sg, th and Ep. With q = sc/sg and G₀ = th·sg²/(2Ep), the ratio G/G₀ is (1 − q)(1 + 3q).
-/

open Real

namespace DrivingForceAtTheSidesOf

/-- For positive b, th, Ep and sg, minus half the derivative of the blister energy U with respect to the half-width b, with the buckling stress sc varying with b, equals th·(sg − sc)(sg + 3sc)/(2Ep). -/
theorem blister_driving_force_from_energy (b th Ep sg sc : ℝ) (hb : 0 < b) (hth : 0 < th) (hEp : 0 < Ep) (hsg : 0 < sg)
    (esc : sc = π ^ 2 * Ep * th ^ 2 / (12 * b ^ 2)) :
    (-deriv (fun b ↦ (-b) * th * (sg - π ^ 2 * Ep * th ^ 2 / (12 * b ^ 2)) ^ 2 / Ep) b) / 2 = th * (sg - sc) * (sg + 3 * sc) / (2 * Ep) := by
  subst esc
  have hder : HasDerivAt (fun b ↦ (-b) * th * (sg - π ^ 2 * Ep * th ^ 2 / (12 * b ^ 2)) ^ 2 / Ep) _ b :=
    (((hasDerivAt_id' _).fun_neg.mul_const th).fun_mul ((((hasDerivAt_const _ (π ^ 2 * Ep * th ^ 2)).fun_div (((hasDerivAt_id' _).fun_pow 2).const_mul 12) (by positivity)).const_sub sg).fun_pow 2)).div_const Ep
  rw [hder.deriv]
  grind

/-- The normalized driving force (1 − q)(1 + 3q) equals 4/3 − 3(q − 1/3)². -/
theorem normalized_driving_force_completed_square (q : ℝ) :
    (1 - q) * (1 + 3 * q) = 4 / 3 - 3 * (q - 1 / 3) ^ 2 := by
  ring

end DrivingForceAtTheSidesOf
